import Mathlib

/-!
# Band offsets at a semiconductor interface from photoemission core levels

A film of material B lies on a substrate of material A. Binding energies count downward, electron energies upward. In a flat potential, a level's binding energy is its material part minus the electron's potential energy. The material parts, bcA and bcB for the core levels, bvA and bvB for the valence-band maxima, are the same in thick reference samples and at the interface. The potential energies are uA and uB in the interface sample, urA and urB in the references. Core lines are read at a feature displaced by fA or fB from the core-level binding energy. A spectrum records 1 + eta times the binding energy plus a zero error: k0 for the interface sample, kA and kB for the references. Recorded separations are tA and tB (core level minus valence-band maximum, references) and tS (core level of B minus that of A, interface). The fundamental gaps are gapA and gapB.
-/

open Real

namespace BandOffsetsAtASemiconductorInterface

/-- The combination tS − tB + tA of recorded separations equals 1 + eta times the valence-band offset, taken as the binding energy of the valence-band maximum of B minus that of A at the interface. -/
theorem valence_band_offset_from_recorded_separations (bcA bvA bcB bvB uA uB urA urB k0 kA kB eta fA fB tA tB tS : ℝ)
    (etA : tA = (1 + eta) * (bcA - urA + fA) + kA - ((1 + eta) * (bvA - urA) + kA))
    (etB : tB = (1 + eta) * (bcB - urB + fB) + kB - ((1 + eta) * (bvB - urB) + kB))
    (etS : tS = (1 + eta) * (bcB - uB + fB) + k0 - ((1 + eta) * (bcA - uA + fA) + k0)) :
    tS - tB + tA = (1 + eta) * (bvB - uB - (bvA - uA)) := by
  subst etS etB etA
  ring

/-- The conduction-band offset, B minus A in electron energy, equals the gap of B minus the gap of A, minus the valence-band offset, B minus A in binding energy. -/
theorem conduction_band_offset_eq_gap_difference_sub_valence_band_offset (bvA bvB uA uB gapA gapB : ℝ) :
    uB - bvB + gapB - (uA - bvA + gapA) = gapB - gapA - (bvB - uB - (bvA - uA)) := by
  ring

end BandOffsetsAtASemiconductorInterface
